import Mathlib

/-!
# Thermal stress around a through-silicon via

An infinitely long cylindrical via of radius b is bonded to an unbounded substrate. Both are isotropic and linearly elastic, with bulk and shear moduli kv, gv (via) and ks, gs (substrate). Uniform cooling by ΔT from a stress-free state produces the misfit em = (α_via − α_substrate)ΔT, where α denotes linear expansion coefficients. The axial strain is zero, and tensile stress is positive. The distance from the axis is r. The moduli, em, b and r are taken positive.

Define Sx = 3·kv·gs·em/(kv + gv/3 + gs) and B0 = −Sx/(2·gs). The radial displacement, measured from the freely cooled substrate, is taken as B0·r in the via and uo = B0·b²/r in the substrate. The substrate's radial and hoop stresses, srr and stt, are given by Hooke's law with radial strain d(uo)/dr, hoop strain uo/r and Lamé constant ks − 2·gs/3.
-/

open Real

namespace ThermalStressAroundAThroughSilicon

/-- For the substrate displacement uo = B0·b²/r, Hooke's law gives the radial stress srr = Sx·(b/r)². -/
theorem substrate_radial_stress_inverse_square (r b kv gv ks gs em Sx B0 uo srr : ℝ) (hr : 0 < r) (hb : 0 < b) (hkv : 0 < kv)
    (hgv : 0 < gv) (hks : 0 < ks) (hgs : 0 < gs) (hem : 0 < em)
    (eSx : Sx = 3 * kv * gs * em / (kv + gv / 3 + gs)) (eB0 : B0 = (-Sx) / (2 * gs))
    (euo : uo = B0 * b ^ 2 / r)
    (esrr : srr = (ks - 2 * gs / 3) * (deriv (fun r ↦ (-(3 * kv * gs * em / (kv + gv / 3 + gs))) / (2 * gs) * b ^ 2 / r) r + uo / r) + 2 * gs * deriv (fun r ↦ (-(3 * kv * gs * em / (kv + gv / 3 + gs))) / (2 * gs) * b ^ 2 / r) r) :
    srr = Sx * (b / r) ^ 2 := by
  subst esrr euo eB0 eSx
  have hder : HasDerivAt (fun r ↦ (-(3 * kv * gs * em / (kv + gv / 3 + gs))) / (2 * gs) * b ^ 2 / r) _ r :=
    (hasDerivAt_const _ ((-(3 * kv * gs * em / (kv + gv / 3 + gs))) / (2 * gs) * b ^ 2)).fun_div (hasDerivAt_id' _) (by positivity)
  rw [hder.deriv]
  field_simp
  ring

/-- For the substrate displacement uo = B0·b²/r, Hooke's law gives the hoop stress stt = −Sx·(b/r)². -/
theorem substrate_hoop_stress_negative_inverse_square (r b kv gv ks gs em Sx B0 uo stt : ℝ) (hr : 0 < r) (hb : 0 < b) (hkv : 0 < kv)
    (hgv : 0 < gv) (hks : 0 < ks) (hgs : 0 < gs) (hem : 0 < em)
    (eSx : Sx = 3 * kv * gs * em / (kv + gv / 3 + gs)) (eB0 : B0 = (-Sx) / (2 * gs))
    (euo : uo = B0 * b ^ 2 / r)
    (estt : stt = (ks - 2 * gs / 3) * (deriv (fun r ↦ (-(3 * kv * gs * em / (kv + gv / 3 + gs))) / (2 * gs) * b ^ 2 / r) r + uo / r) + 2 * gs * uo / r) :
    stt = (-Sx) * (b / r) ^ 2 := by
  subst estt euo eB0 eSx
  have hder : HasDerivAt (fun r ↦ (-(3 * kv * gs * em / (kv + gv / 3 + gs))) / (2 * gs) * b ^ 2 / r) _ r :=
    (hasDerivAt_const _ ((-(3 * kv * gs * em / (kv + gv / 3 + gs))) / (2 * gs) * b ^ 2)).fun_div (hasDerivAt_id' _) (by positivity)
  rw [hder.deriv]
  field_simp
  ring

/-- The radial stress in the via, written by Hooke's law with radial and hoop strains both B0 and the misfit term 3·kv·em, equals Sx, the substrate's radial stress at the wall. -/
theorem via_radial_stress_eq_wall_stress (kv gv gs em Sx B0 : ℝ) (hkv : 0 < kv) (hgv : 0 < gv) (hgs : 0 < gs) (hem : 0 < em)
    (eSx : Sx = 3 * kv * gs * em / (kv + gv / 3 + gs)) (eB0 : B0 = (-Sx) / (2 * gs)) :
    (kv - 2 * gv / 3) * 2 * B0 + 2 * gv * B0 + 3 * kv * em = Sx := by
  subst eB0 eSx
  field_simp
  ring

end ThermalStressAroundAThroughSilicon
